import Mathlib

/-!
# Nuclear attraction and electron repulsion from the 1/Z expansion of a Hartree–Fock energy

Two electrons in the configuration 1s2p move around a fixed point nucleus of charge Z, treated as a real variable. The Hamiltonian is nonrelativistic, and atomic units are used. The Hartree–Fock energy E, minimised separately for each term (¹P or ³P), is assumed analytic in 1/Z after division by Z², so that E = Z²E₀ + ZE₁ + E₂ + E₃/Z + …. Scaling and stationarity of the orbitals give the nuclear attraction Ven = Z dE/dZ and the electron repulsion Vee = 2E − Z dE/dZ. These two relations are taken as premises; the theorems evaluate their right-hand sides for the series truncated after E₃/Z.

Zn is the nuclear charge Z > 0. The real numbers k0, k1, k2, k3 are the coefficients E₀, E₁, E₂, E₃, and kser is the truncated energy Z²E₀ + ZE₁ + E₂ + E₃/Z. Derivatives are taken with respect to Zn at fixed coefficients.
-/

open Real

namespace NuclearAttractionAndElectronRepulsionFrom

/-- For the truncated energy E = Z²E₀ + ZE₁ + E₂ + E₃/Z with Z > 0, the expression Z dE/dZ for the nuclear attraction equals 2Z²E₀ + ZE₁ − E₃/Z. -/
theorem nuclear_attraction_of_truncated_energy_series (Zn k0 k1 k2 k3 : ℝ) (hZn : 0 < Zn) :
    Zn * deriv (fun Zn ↦ Zn ^ 2 * k0 + Zn * k1 + k2 + k3 / Zn) Zn = 2 * Zn ^ 2 * k0 + Zn * k1 - k3 / Zn := by
  have hder : HasDerivAt (fun Zn ↦ Zn ^ 2 * k0 + Zn * k1 + k2 + k3 / Zn) _ Zn :=
    (((((hasDerivAt_id' _).fun_pow 2).mul_const k0).fun_add ((hasDerivAt_id' _).mul_const k1)).add_const k2).fun_add ((hasDerivAt_const _ k3).fun_div (hasDerivAt_id' _) (by positivity))
  rw [hder.deriv]
  field_simp
  ring

/-- For the truncated energy E = Z²E₀ + ZE₁ + E₂ + E₃/Z with Z > 0, the expression 2E − Z dE/dZ for the electron repulsion equals ZE₁ + 2E₂ + 3E₃/Z. -/
theorem electron_repulsion_of_truncated_energy_series (Zn k0 k1 k2 k3 kser : ℝ) (hZn : 0 < Zn)
    (ekser : kser = Zn ^ 2 * k0 + Zn * k1 + k2 + k3 / Zn) :
    2 * kser - Zn * deriv (fun Zn ↦ Zn ^ 2 * k0 + Zn * k1 + k2 + k3 / Zn) Zn = Zn * k1 + 2 * k2 + 3 * k3 / Zn := by
  subst ekser
  have hder : HasDerivAt (fun Zn ↦ Zn ^ 2 * k0 + Zn * k1 + k2 + k3 / Zn) _ Zn :=
    (((((hasDerivAt_id' _).fun_pow 2).mul_const k0).fun_add ((hasDerivAt_id' _).mul_const k1)).add_const k2).fun_add ((hasDerivAt_const _ k3).fun_div (hasDerivAt_id' _) (by positivity))
  rw [hder.deriv]
  field_simp
  ring

end NuclearAttractionAndElectronRepulsionFrom
